import Mathlib

/-!
# Phosphorus-32 build-up in neutron-doped silicon

Silicon in a constant neutron flux follows the chain ³⁰Si→³¹Si→³¹P→³²P→³²S. Initially only ³⁰Si is present, with density N₀. The capture rates per nucleus are a (³⁰Si) and b (³¹P); depletion by capture is neglected in the balance equations. The decay constants are l1 (³¹Si) and l2 (³²P). Derivatives are with respect to the irradiation time ts.

nSi and nP are the ³¹Si and ³¹P densities divided by aN₀. Jsum = J1 − J2 + J3 is the ³²P density divided by abN₀, where J1, J2, J3 arise from the terms ts, 1/l1, exp(−l1·ts)/l1 of nP. Their closed forms enter as hypotheses.

For a single nucleus, dl is the delay spent as ³¹Si and tau is its mean. For dl < ts, the allowed pairs of capture times fill a triangle of area (ts − dl)²/2.
-/

open Real

namespace PhosphorusBuildUpInNeutronDoped

/-- The scaled ³¹Si density nSi = (1 − exp(−l1·ts))/l1 satisfies the balance equation for constant production and decay: its time derivative plus l1·nSi equals 1. -/
theorem silicon31_satisfies_balance_equation (l1 ts nSi : ℝ) (hl1 : 0 < l1) (hts : 0 < ts) (enSi : nSi = (1 - exp ((-l1) * ts)) / l1) :
    deriv (fun ts ↦ (1 - exp ((-l1) * ts)) / l1) ts + l1 * nSi = 1 := by
  subst enSi
  have hder : HasDerivAt (fun ts ↦ (1 - exp ((-l1) * ts)) / l1) _ ts :=
    (((hasDerivAt_id' _).const_mul (-l1)).exp.const_sub 1).div_const l1
  rw [hder.deriv]
  field_simp
  ring

/-- The scaled densities of ³¹Si and ³¹P add up to ts, which is the number of first captures per unit volume divided by aN₀. -/
theorem silicon31_plus_phosphorus31_equals_first_captures (l1 ts nP nSi : ℝ) (hl1 : 0 < l1) (hts : 0 < ts)
    (enP : nP = ts - 1 / l1 + exp ((-l1) * ts) / l1)
    (enSi : nSi = (1 - exp ((-l1) * ts)) / l1) :
    nSi + nP = ts := by
  subst enSi enP
  ring

/-- For l1 ≠ l2, the time derivative of J3 plus l2·J3 equals exp(−l1·ts)/l1, the exponential term of the scaled ³¹P density. -/
theorem j3_satisfies_balance_with_exponential_source (l1 l2 ts J3 : ℝ) (hl1 : 0 < l1) (hl2 : 0 < l2) (hts : 0 < ts) (hne : l1 * (l1 - l2) ≠ 0)
    (eJ3 : J3 = (exp ((-l2) * ts) - exp ((-l1) * ts)) / (l1 * (l1 - l2))) :
    deriv (fun ts ↦ (exp ((-l2) * ts) - exp ((-l1) * ts)) / (l1 * (l1 - l2))) ts + l2 * J3 = exp ((-l1) * ts) / l1 := by
  subst eJ3
  have hder : HasDerivAt (fun ts ↦ (exp ((-l2) * ts) - exp ((-l1) * ts)) / (l1 * (l1 - l2))) _ ts :=
    (((hasDerivAt_id' _).const_mul (-l2)).exp.fun_sub ((hasDerivAt_id' _).const_mul (-l1)).exp).div_const (l1 * (l1 - l2))
  rw [hder.deriv]
  grind

/-- For l1 ≠ l2, the scaled ³²P density Jsum = J1 − J2 + J3 satisfies its balance equation: its time derivative plus the decay term l2·Jsum equals the scaled ³¹P density nP. -/
theorem phosphorus32_satisfies_balance_equation (l1 l2 ts J1 J2 J3 Jsum nP : ℝ) (hl1 : 0 < l1) (hl2 : 0 < l2) (hts : 0 < ts)
    (hne : l1 * (l1 - l2) ≠ 0) (eJ1 : J1 = ts / l2 - (1 - exp ((-l2) * ts)) / l2 ^ 2)
    (eJ2 : J2 = (1 - exp ((-l2) * ts)) / (l1 * l2))
    (eJ3 : J3 = (exp ((-l2) * ts) - exp ((-l1) * ts)) / (l1 * (l1 - l2)))
    (eJsum : Jsum = J1 - J2 + J3) (enP : nP = ts - 1 / l1 + exp ((-l1) * ts) / l1) :
    deriv (fun ts ↦ ts / l2 - (1 - exp ((-l2) * ts)) / l2 ^ 2 - (1 - exp ((-l2) * ts)) / (l1 * l2) + (exp ((-l2) * ts) - exp ((-l1) * ts)) / (l1 * (l1 - l2))) ts + l2 * Jsum = nP := by
  subst enP eJsum eJ3 eJ2 eJ1
  have hder : HasDerivAt (fun ts ↦ ts / l2 - (1 - exp ((-l2) * ts)) / l2 ^ 2 - (1 - exp ((-l2) * ts)) / (l1 * l2) + (exp ((-l2) * ts) - exp ((-l1) * ts)) / (l1 * (l1 - l2))) _ ts :=
    ((((hasDerivAt_id' _).div_const l2).fun_sub ((((hasDerivAt_id' _).const_mul (-l2)).exp.const_sub 1).div_const (l2 ^ 2))).fun_sub ((((hasDerivAt_id' _).const_mul (-l2)).exp.const_sub 1).div_const (l1 * l2))).fun_add ((((hasDerivAt_id' _).const_mul (-l2)).exp.fun_sub ((hasDerivAt_id' _).const_mul (-l1)).exp).div_const (l1 * (l1 - l2)))
  rw [hder.deriv]
  grind

/-- For l1 ≠ l2, the closed form J1 − J2 + J3 of the scaled ³²P density is zero at time zero. The equation is written with 1 added to both sides. -/
theorem phosphorus32_vanishes_at_time_zero (l1 l2 : ℝ) (hl1 : 0 < l1) (hl2 : 0 < l2) (hne : l1 * (l1 - l2) ≠ 0) :
    0 / l2 - (1 - exp ((-l2) * 0)) / l2 ^ 2 - (1 - exp ((-l2) * 0)) / (l1 * l2) + (exp ((-l2) * 0) - exp ((-l1) * 0)) / (l1 * (l1 - l2)) + 1 = 1 := by
  norm_num

/-- The area expression (ts − dl)²/2, as a function of the delay dl, minus its tangent line at the mean delay tau equals (dl − tau)²/2. -/
theorem capture_area_minus_tangent_eq_half_square (ts dl tau : ℝ) (hts : 0 < ts) (hdl : 0 < dl) (htau : 0 < tau) :
    (ts - dl) ^ 2 / 2 - ((ts - tau) ^ 2 / 2 - (ts - tau) * (dl - tau)) = (dl - tau) ^ 2 / 2 := by
  ring

end PhosphorusBuildUpInNeutronDoped
